import Mathlib

/-!
# Energy balance for an overburden grain growing into a fine-grained trench

A trench of width m·a holds fine-grained silver, modelled as n rows of cubic grains of edge a. A large grain covering the mouth grows downwards with a flat, wall-to-wall front, consuming one row per step. Energies are counted over a length a along the trench, so each row has volume m·a³, grain-boundary area 3m·a² and sidewall area 2a². The energies per area are g for the old grain boundaries, gf for the front, so for a sidewall touching old grains and sn for a sidewall touching the new grain; s is the rise sn − so. Pinning takes up the work p per volume swept. The length 2a/3 is the mean intercept of the fine grains, and 2g/(2a/3) is the driving pressure. All variables are positive reals.
-/

open Real

namespace EnergyBalanceForAnOverburdenGrain

/-- The total interface energy of old boundaries, sidewalls and front with no row consumed, minus that with one row consumed, equals 3m·g·a² − 2(sn − so)·a². -/
theorem interface_energy_released_by_consuming_first_row (a g so sn gf n m : ℝ) (ha : 0 < a) (hg : 0 < g) (hso : 0 < so) (hsn : 0 < sn)
    (hgf : 0 < gf) (hn : 0 < n) (hm : 0 < m) :
    3 * m * g * a ^ 2 * (n - 0) + 2 * a ^ 2 * (0 * sn + (n - 0) * so) + gf * m * a ^ 2 - (3 * m * g * a ^ 2 * (n - 1) + 2 * a ^ 2 * (1 * sn + (n - 1) * so) + gf * m * a ^ 2) = 3 * m * g * a ^ 2 - 2 * (sn - so) * a ^ 2 := by
  ring

/-- The interface energy released in one step, 3m·g·a² − 2s·a², minus the pinning work p·m·a³ equals a²·[w·(P − p) − 2s], where w = m·a is the trench width and P = 2g/(2a/3) is the driving pressure. -/
theorem step_surplus_in_terms_of_width_and_driving_pressure (a g s p m : ℝ) (ha : 0 < a) (hg : 0 < g) (hs : 0 < s) (hp : 0 < p) (hm : 0 < m) :
    3 * m * g * a ^ 2 - 2 * s * a ^ 2 - p * m * a ^ 3 = a ^ 2 * (m * a * (2 * g / (2 * a / 3) - p) - 2 * s) := by
  field_simp
  ring

end EnergyBalanceForAnOverburdenGrain
